import Mathlib

/-!
# Counting bond dimensions and site-matrix entries for the MPO of the ab initio Hamiltonian

The ab initio Hamiltonian on a chain of n = 2ℓ spin orbitals is written as a matrix product operator (MPO). Presumming integrals into complementary operators P, Q, R gives bond dimension 2+2n+κ(2κ−1) at a cut whose smaller side holds κ sites. The left block carries normal pair operators A, A†, B (list N) up to the middle, and P, P†, Q (list C) beyond. Both lists include 1, the block Hamiltonian, a, a†, R, R†. The operator counts are premises; the theorems check their algebra over the reals.

The variable x is ℓ, the number of spatial orbitals, except in bond_dimension_increment, where it is κ. A site has k sites to its left and m to its right; bp = k(k−1)/2 counts pairs on the left. zNN, zCC, zNC count the site matrix's possibly nonzero entries for steps N→N, C→C, N→C.
-/

open Real

namespace CountingBondDimensionsAndSiteMatrix

/-- At the middle cut, the 2ℓ² crossing hopping strings plus all (ℓ(2ℓ−1))² two-electron strings, less the (ℓ(ℓ−1)/2)² within each half, total ℓ²(7ℓ²−6ℓ+5)/2. -/
theorem crossing_strings_at_middle_cut (x : ℝ) (hx : 0 < x) :
    2 * x ^ 2 + (x * (2 * x - 1)) ^ 2 - 2 * (x * (x - 1) / 2) ^ 2 = x ^ 2 * (7 * x ^ 2 - 6 * x + 5) / 2 := by
  ring

/-- The strings crossing the middle cut, counted by class, also total ℓ²(7ℓ²−6ℓ+5)/2. The classes are hopping (2ℓ²), three indices on one side and one on the other (4ℓ²·ℓ(ℓ−1)/2), both creators opposite both annihilators (2(ℓ(ℓ−1)/2)²), and one creator and one annihilator on each side (ℓ⁴). -/
theorem crossing_strings_summed_by_class (x : ℝ) (hx : 0 < x) :
    2 * x ^ 2 + 4 * x ^ 2 * (x * (x - 1) / 2) + 2 * (x * (x - 1) / 2) ^ 2 + x ^ 4 = x ^ 2 * (7 * x ^ 2 - 6 * x + 5) / 2 := by
  ring

/-- At fixed n, raising κ by one raises the bond dimension 2+2n+κ(2κ−1) by 4κ+1. -/
theorem bond_dimension_increment (n x : ℝ) (hn : 0 < n) (hx : 0 < x) :
    2 + 2 * n + (x + 1) * (2 * (x + 1) - 1) - (2 + 2 * n + x * (2 * x - 1)) = 4 * x + 1 := by
  ring

/-- At the middle cut, where n = 2ℓ and κ = ℓ, the bond dimension formula gives 2ℓ²+3ℓ+2. -/
theorem bond_dimension_at_middle_cut (x : ℝ) (hx : 0 < x) :
    2 + 2 * (2 * x) + x * (2 * x - 1) = 2 * x ^ 2 + 3 * x + 2 := by
  ring

/-- At the cut after the first site, where κ = 1, the bond dimension formula gives 2n+3. -/
theorem bond_dimension_at_first_cut (n : ℝ) (hn : 0 < n) :
    2 + 2 * n + 1 * (2 * 1 - 1) = 2 * n + 3 := by
  ring

/-- In an N→N step, the entry counts for the identity, the block Hamiltonian, the a and a†, the R and R†, and the normal pair operators add up to zNN = 4+6k+(m+1)(3k²+k+4). -/
theorem entry_count_normal_to_normal (k m bp zNN : ℝ) (hk : 0 < k) (hm : 0 < m) (ebp : bp = k * (k - 1) / 2)
    (ezNN : zNN = 4 + 6 * k + (m + 1) * (3 * k ^ 2 + k + 4)) :
    1 + (k ^ 2 + 2 * k + 4) + 2 * (k + 1) + 2 * m * (bp + k ^ 2 + k + 2) + (k + 1) * (2 * k + 1) = zNN := by
  subst ezNN ebp
  ring

/-- In a C→C step, the entry counts for the identity, the block Hamiltonian, the a and a†, the R and R†, the P and P†, and the Q add up to zCC = 4+6m+(k+1)(3m²+m+4). -/
theorem entry_count_complementary_to_complementary (k m zCC : ℝ) (hk : 0 < k) (hm : 0 < m)
    (ezCC : zCC = 4 + 6 * m + (k + 1) * (3 * m ^ 2 + m + 4)) :
    1 + (2 * k + 5) + 2 * (k + 1) + 2 * m * (k + 4) + m * (m - 1) * (k + 1) + m ^ 2 * (2 * k + 2) = zCC := by
  subst ezCC
  ring

/-- In the N→C step, the entry counts for the identity, the block Hamiltonian, the a and a†, the R and R†, the P and P†, and the Q add up to zNC = k²+4k+7+m(3k²+k+4)+m(m−1)k(k+1)/2+m²(k+1)². -/
theorem entry_count_normal_to_complementary (k m bp zNC : ℝ) (hk : 0 < k) (hm : 0 < m) (ebp : bp = k * (k - 1) / 2)
    (ezNC : zNC = k ^ 2 + 4 * k + 7 + m * (3 * k ^ 2 + k + 4) + m * (m - 1) * k * (k + 1) / 2 + m ^ 2 * (k + 1) ^ 2) :
    1 + (k ^ 2 + 2 * k + 4) + 2 * (k + 1) + 2 * m * (bp + k ^ 2 + k + 2) + m * (m - 1) * (bp + k) + m ^ 2 * (k ^ 2 + 2 * k + 1) = zNC := by
  subst ezNC ebp
  ring

/-- For the last N→N step, at k = ℓ−1 and m = ℓ, the entry count zNN equals 3ℓ³−2ℓ²+7ℓ+4. -/
theorem entry_count_of_last_normal_step (x : ℝ) (hx : 0 < x) :
    4 + 6 * (x - 1) + (x + 1) * (3 * (x - 1) ^ 2 + (x - 1) + 4) = 3 * x ^ 3 - 2 * x ^ 2 + 7 * x + 4 := by
  ring

/-- For the switch from list N to list C, at k = ℓ and m = ℓ−1, the entry count zNC equals 3ℓ⁴/2+2ℓ³−7ℓ²/2+8ℓ+4. -/
theorem entry_count_of_switch_at_middle (x : ℝ) (hx : 0 < x) :
    x ^ 2 + 4 * x + 7 + (x - 1) * (3 * x ^ 2 + x + 4) + (x - 1) * (x - 1 - 1) * x * (x + 1) / 2 + (x - 1) ^ 2 * (x + 1) ^ 2 = 3 * x ^ 4 / 2 + 2 * x ^ 3 - 7 * x ^ 2 / 2 + 8 * x + 4 := by
  ring

end CountingBondDimensionsAndSiteMatrix
